import Mathlib

/-!
# Dilute vacancy concentration for Gaussian formation energies

In a crystal with a frozen arrangement of atoms, vacancies do not interact, and their formation energies follow a temperature-independent Gaussian distribution with mean m and standard deviation w. The Boltzmann constant is kk, the absolute temperature is th, and b = 1/(kk·th); b1 and b2 are two values of b. In the dilute limit the vacancy concentration c obeys ln c = −b·m + b²·w²/2. The effective free energy is G = −kk·th·ln c = m − w²/(2·kk·th), and the Arrhenius slope is h = −d(ln c)/db = m − b·w². The full concentration is c·(1 − δ), where the correction δ is less than exp(−λ·b·h + λ²·b²·w²/2) for every λ from 0 to 1.
-/

open Real

namespace DiluteVacancyConcentrationForGaussianFormation

/-- The effective entropy, the negative temperature derivative of the effective free energy m − w²/(2·kk·th), equals −w²/(2·kk·th²). -/
theorem effective_entropy_from_free_energy (m w kk th : ℝ) (hm : 0 < m) (hw : 0 < w) (hkk : 0 < kk) (hth : 0 < th) :
    -deriv (fun th ↦ m - w ^ 2 / (2 * kk * th)) th = (-w ^ 2) / (2 * kk * th ^ 2) := by
  have hder : HasDerivAt (fun th ↦ m - w ^ 2 / (2 * kk * th)) _ th :=
    ((hasDerivAt_const _ (w ^ 2)).fun_div ((hasDerivAt_id' _).const_mul (2 * kk)) (by positivity)).const_sub m
  rw [hder.deriv]
  field_simp
  ring

/-- The Arrhenius slope m − w²/(kk·th) minus the temperature times the effective entropy −w²/(2·kk·th²) equals the effective free energy. -/
theorem free_energy_eq_slope_sub_temperature_mul_entropy (m w kk th : ℝ) (hm : 0 < m) (hw : 0 < w) (hkk : 0 < kk) (hth : 0 < th) :
    m - w ^ 2 / (kk * th) + th * w ^ 2 / (2 * kk * th ^ 2) = m - w ^ 2 / (2 * kk * th) := by
  field_simp
  ring

/-- At λ = h/(b·w²), the exponent −λ·b·h + λ²·b²·w²/2 equals −h²/(2·w²). -/
theorem dilute_bound_exponent_at_chosen_lambda (b w h : ℝ) (hb : 0 < b) (hw : 0 < w) (hh : 0 < h) :
    (-(h / (b * w ^ 2))) * b * h + (h / (b * w ^ 2)) ^ 2 * b ^ 2 * w ^ 2 / 2 = (-h ^ 2) / (2 * w ^ 2) := by
  field_simp
  ring

/-- The Arrhenius slope of the straight line through the values of ln c at two different inverse temperatures b1 and b2 is m − w²·(b1 + b2)/2. -/
theorem two_point_arrhenius_slope (m w b1 b2 : ℝ) (hm : 0 < m) (hw : 0 < w) (hb1 : 0 < b1) (hb2 : 0 < b2)
    (hne : b2 - b1 ≠ 0) :
    (-((-b2) * m + b2 ^ 2 * w ^ 2 / 2 - ((-b1) * m + b1 ^ 2 * w ^ 2 / 2))) / (b2 - b1) = m - w ^ 2 * (b1 + b2) / 2 := by
  field_simp
  ring

/-- The straight line through ln c at b1 with Arrhenius slope m − w²·(b1 + b2)/2 has the intercept −b1·b2·w²/2 at b = 0. -/
theorem two_point_arrhenius_intercept (m w b1 b2 : ℝ) (hm : 0 < m) (hw : 0 < w) (hb1 : 0 < b1) (hb2 : 0 < b2) :
    (-b1) * m + b1 ^ 2 * w ^ 2 / 2 + b1 * (m - w ^ 2 * (b1 + b2) / 2) = (-b1) * b2 * w ^ 2 / 2 := by
  ring

end DiluteVacancyConcentrationForGaussianFormation
